import Mathlib

/-!
# Ultraviolet scission of Si–CH₃ bonds in a porous organosilicate film

Monochromatic, collimated ultraviolet light enters a uniform porous organosilicate film at normal incidence, without reflection or scattering. It breaks Si–CH₃ bonds, which are initially distributed uniformly, do not move and do not re-form. Photons are the only cause of scission.

x is the depth below the exposed surface, a the constant absorption coefficient, and F the incident photon fluence (photons per unit area over the whole exposure). s is the scission cross section: a surviving bond breaks at the rate s times the local photon flux. For a steady source, q is the incident photon flux and t the exposure time, so that F = q·t.

The fluence reaching depth x is F·exp(−a·x), and the fraction of bonds surviving there is exp(−s·F·exp(−a·x)). For s·F > log 2, with log the natural logarithm, half of the bonds survive at the half depth log(s·F/log 2)/a, if the film is thick enough.
-/

open Real

namespace UltravioletScissionOfSiChBonds

/-- The derivative of the photon fluence with respect to depth is −a times the fluence at that depth. -/
theorem fluence_depth_derivative_eq_neg_absorption_mul_fluence (x a F : ℝ) (hx : 0 < x) (ha : 0 < a) (hF : 0 < F) :
    deriv (fun x ↦ F * exp ((-a) * x)) x = (-a) * F * exp ((-a) * x) := by
  have hder : HasDerivAt (fun x ↦ F * exp ((-a) * x)) _ x :=
    ((hasDerivAt_id' _).const_mul (-a)).exp.const_mul F
  rw [hder.deriv]
  ring

/-- The derivative of the surviving bond fraction with respect to depth is the product of a, s, the fluence at that depth and the surviving fraction itself. -/
theorem surviving_fraction_depth_derivative (x a s F : ℝ) (hx : 0 < x) (ha : 0 < a) (hs : 0 < s) (hF : 0 < F) :
    deriv (fun x ↦ exp ((-s) * F * exp ((-a) * x))) x = a * s * F * exp ((-a) * x) * exp ((-s) * F * exp ((-a) * x)) := by
  have hder : HasDerivAt (fun x ↦ exp ((-s) * F * exp ((-a) * x))) _ x :=
    (((hasDerivAt_id' _).const_mul (-a)).exp.const_mul ((-s) * F)).exp
  rw [hder.deriv]
  ring

/-- Under a steady incident flux, the derivative of the half-depth expression with respect to exposure time is 1/(a·t). -/
theorem half_depth_time_derivative_eq_one_div_absorption_mul_time (a s t q : ℝ) (ha : 0 < a) (hs : 0 < s) (ht : 0 < t) (hq : 0 < q) (hne : log 2 ≠ 0) :
    deriv (fun t ↦ log (s * q * t / log 2) / a) t = 1 / (a * t) := by
  have hder : HasDerivAt (fun t ↦ log (s * q * t / log 2) / a) _ t :=
    ((((hasDerivAt_id' _).const_mul (s * q)).div_const (log 2)).log (by positivity)).div_const a
  rw [hder.deriv]
  field_simp

/-- At fixed cross section and fluence, the derivative of the half-depth expression with respect to the absorption coefficient is −log(s·F/log 2)/a². -/
theorem half_depth_absorption_derivative (a s F : ℝ) (ha : 0 < a) (hs : 0 < s) (hF : 0 < F) (hne : log 2 ≠ 0) :
    deriv (fun a ↦ log (s * F / log 2) / a) a = (-log (s * F / log 2)) / a ^ 2 := by
  have hder : HasDerivAt (fun a ↦ log (s * F / log 2) / a) _ a :=
    (hasDerivAt_const _ (log (s * F / log 2))).fun_div (hasDerivAt_id' _) (by positivity)
  rw [hder.deriv]
  ring

end UltravioletScissionOfSiChBonds
